import Mathlib

/-!
# Density and elastic energy of a biaxially stressed film

A homogeneous, isotropic, linearly elastic film, such as thermal SiO₂ on 4H-SiC, carries an equal biaxial stress t in its plane (tension positive), and its top surface is free of traction. Y is Young's modulus and nu is Poisson's ratio, both positive. Strains are measured from the elastically released film: (1 − nu)·t/Y along each in-plane axis and −2·nu·t/Y along the normal. The mass is fixed, so the density relative to the released film is the reciprocal of the volume ratio.

In the energy description, lam and mu are the Lamé constants, both taken positive, and u > 0 is the equal in-plane strain, here a stretch. The thickness strain wmin is the equilibrium value −2·lam·u/(lam + 2·mu), and Wm is the elastic free energy per released volume at these strains.
-/

open Real

namespace DensityAndElasticEnergyOfA

/-- The derivative of the ratio of constrained to released density with respect to the biaxial stress, taken at zero stress, is −2(1 − 2·nu)/Y. -/
theorem deriv_density_ratio_at_zero_stress (Y nu : ℝ) (hY : 0 < Y) (hnu : 0 < nu)
    (hne : (1 + (1 - nu) * 0 / Y) ^ 2 * (1 - 2 * nu * 0 / Y) ≠ 0) :
    deriv (fun t ↦ 1 / ((1 + (1 - nu) * t / Y) ^ 2 * (1 - 2 * nu * t / Y))) 0 = (-2) * (1 - 2 * nu) / Y := by
  have hder : HasDerivAt (fun t ↦ 1 / ((1 + (1 - nu) * t / Y) ^ 2 * (1 - 2 * nu * t / Y))) _ 0 :=
    (hasDerivAt_const _ 1).fun_div ((((((hasDerivAt_id' _).const_mul (1 - nu)).div_const Y).const_add 1).fun_pow 2).fun_mul ((((hasDerivAt_id' _).const_mul (2 * nu)).div_const Y).const_sub 1)) (by positivity)
  rw [hder.deriv]
  ring

/-- With the thickness strain at its equilibrium value wmin, the elastic free energy per released volume is 2·mu·(3·lam + 2·mu)·u²/(lam + 2·mu). -/
theorem elastic_energy_at_equilibrium_thickness_strain (lam mu u wmin Wm : ℝ) (hlam : 0 < lam) (hmu : 0 < mu) (hu : 0 < u)
    (ewmin : wmin = (-2) * lam * u / (lam + 2 * mu))
    (eWm : Wm = lam / 2 * (2 * u + wmin) ^ 2 + mu * (2 * u ^ 2 + wmin ^ 2)) :
    Wm = 2 * mu * (3 * lam + 2 * mu) * u ^ 2 / (lam + 2 * mu) := by
  subst eWm ewmin
  field_simp
  ring

end DensityAndElasticEnergyOfA
